import Mathlib

/-!
# Product washout from a well-mixed chamber and plug flow in a sampling line

A fluorine clean converts a silicon film to SiF₄, and product formation stops abruptly at time t = 0. The chamber is well mixed, has fixed volume v and is pumped at constant volumetric speed s. Outflow is the only loss of product, so after the stop its number density n obeys the balance v·dn/dt = −s·n. The steady density before the stop is n0.

Sampled gas travels to a detector through a line in plug flow: at one velocity u, without mixing and without gain or loss of product. Here x is the distance along the line from its inlet, x/u is the transit delay to that point, and w is the chamber residence time, volume divided by pumping speed. For t ≥ x/u, the density at x relative to n0 is exp(−(t − x/u)/w). All variables are taken positive.
-/

open Real

namespace ProductWashoutFromAWellMixed

/-- For t > 0, the density n(t) = n0·exp(−s·t/v) satisfies the source-free chamber balance v·dn/dt = −s·n. -/
theorem exponential_decay_satisfies_chamber_balance (t v s n0 : ℝ) (ht : 0 < t) (hv : 0 < v) (hs : 0 < s) (hn0 : 0 < n0) :
    v * deriv (fun t ↦ n0 * exp ((-s) * t / v)) t = (-s) * n0 * exp ((-s) * t / v) := by
  have hder : HasDerivAt (fun t ↦ n0 * exp ((-s) * t / v)) _ t :=
    (((hasDerivAt_id' _).const_mul (-s)).div_const v).exp.const_mul n0
  rw [hder.deriv]
  field_simp

/-- The exponential decay delayed by the transit time, y(x, t) = exp(−(t − x/u)/w), satisfies the plug-flow transport equation ∂y/∂t + u·∂y/∂x = 0. -/
theorem delayed_decay_satisfies_plug_flow_equation (x t w u : ℝ) (hx : 0 < x) (ht : 0 < t) (hw : 0 < w) (hu : 0 < u) :
    deriv (fun t ↦ exp ((-(t - x / u)) / w)) t + u * deriv (fun x ↦ exp ((-(t - x / u)) / w)) x = 0 := by
  have hder1 : HasDerivAt (fun t ↦ exp ((-(t - x / u)) / w)) _ t :=
    (((hasDerivAt_id' _).sub_const (x / u)).fun_neg.div_const w).exp
  have hder2 : HasDerivAt (fun x ↦ exp ((-(t - x / u)) / w)) _ x :=
    ((((hasDerivAt_id' _).div_const u).const_sub t).fun_neg.div_const w).exp
  rw [hder1.deriv, hder2.deriv]
  field_simp
  ring

end ProductWashoutFromAWellMixed
